import Mathlib

/-!
# Converted depth and energy deposition in a resist under electron flood exposure

A flat resist film receives a uniform electron flood of q electrons per unit area (charge dose divided by elementary charge). Each electron deposits the mean energy w(z) per unit depth at depth z, and the resist converts where q·w(z) reaches the threshold energy density Dth. Where w(z) = w0·exp(−z/L), with amplitude w0 extrapolated to the surface and decay length L, the conversion front lies at depth L·ln(q·w0/Dth).

In a transport model, the primary current decays exponentially with attenuation length a. The energy it releases diffuses with blur length g before being deposited and does not cross the surface z = 0. With Ed the absorbed energy per incident electron (absorbed fraction times landing energy), the blurred profile for a ≠ g is w(z) = Ed·(a·exp(−z/a) − g·exp(−z/g))/(a² − g²). The theorems take these expressions as given and compute their derivatives.
-/

open Real

namespace ConvertedDepthAndEnergyDepositionIn

/-- The slope of the front depth L·ln(q·w0/Dth) against the logarithm of the dose, that is q times its derivative with respect to q, equals the decay length L. -/
theorem front_depth_slope_against_log_dose_eq_decay_length (L w0 q Dth : ℝ) (hL : 0 < L) (hw0 : 0 < w0) (hq : 0 < q) (hDth : 0 < Dth) :
    q * deriv (fun q ↦ L * log (q * w0 / Dth)) q = L := by
  have hder : HasDerivAt (fun q ↦ L * log (q * w0 / Dth)) _ q :=
    ((((hasDerivAt_id' _).mul_const w0).div_const Dth).log (by positivity)).const_mul L
  rw [hder.deriv]
  field_simp

/-- At a depth z > 0, and for unequal attenuation and blur lengths a and g, the derivative of the blurred deposition profile with respect to z is −Ed·(exp(−z/a) − exp(−z/g))/(a² − g²). -/
theorem blurred_profile_depth_derivative (z a g Ed : ℝ) (hz : 0 < z) (ha : 0 < a) (hg : 0 < g) (hEd : 0 < Ed)
    (hne : a ^ 2 - g ^ 2 ≠ 0) :
    deriv (fun z ↦ Ed * (a * exp ((-z) / a) - g * exp ((-z) / g)) / (a ^ 2 - g ^ 2)) z = (-Ed) * (exp ((-z) / a) - exp ((-z) / g)) / (a ^ 2 - g ^ 2) := by
  have hder : HasDerivAt (fun z ↦ Ed * (a * exp ((-z) / a) - g * exp ((-z) / g)) / (a ^ 2 - g ^ 2)) _ z :=
    (((((hasDerivAt_id' _).fun_neg.div_const a).exp.const_mul a).fun_sub (((hasDerivAt_id' _).fun_neg.div_const g).exp.const_mul g)).const_mul Ed).div_const (a ^ 2 - g ^ 2)
  rw [hder.deriv]
  field_simp
  ring

/-- For unequal attenuation and blur lengths a and g, the derivative of the blurred deposition profile with respect to depth is zero at the surface z = 0. -/
theorem blurred_profile_derivative_vanishes_at_surface (a g Ed : ℝ) (ha : 0 < a) (hg : 0 < g) (hEd : 0 < Ed) (hne : a ^ 2 - g ^ 2 ≠ 0) :
    deriv (fun z ↦ Ed * (a * exp ((-z) / a) - g * exp ((-z) / g)) / (a ^ 2 - g ^ 2)) 0 = 0 := by
  have hder : HasDerivAt (fun z ↦ Ed * (a * exp ((-z) / a) - g * exp ((-z) / g)) / (a ^ 2 - g ^ 2)) _ 0 :=
    (((((hasDerivAt_id' _).fun_neg.div_const a).exp.const_mul a).fun_sub (((hasDerivAt_id' _).fun_neg.div_const g).exp.const_mul g)).const_mul Ed).div_const (a ^ 2 - g ^ 2)
  rw [hder.deriv]
  field_simp
  ring

end ConvertedDepthAndEnergyDepositionIn
